import Mathlib

/-!
# Oxide growth on silicon beneath a nitrogen-rich layer

O₂ diffuses through a top oxide of thickness u and an inert nitrogen-rich layer of thickness d, and grows new oxide of thickness x on the silicon below. For planar, quasi-steady transport, a surface reaction linear in the O₂ concentration, constant coefficients and x = 0 at time t = 0, the growth law is x² + La·x = s. Here s = Bt, with B the parabolic rate constant, and La = A + 2u + 2d·P_ox/P_c. A is twice the O₂ diffusivity in the oxide divided by the reaction rate constant; P_ox and P_c are the O₂ permeabilities of the oxide and the nitrogen-rich layer. Xs is the thickness x at s, and g = 1/√s. De is any one of the three terms of La, l0 is the sum of the other two, and xb is the thickness at de = 0.
-/

open Real

namespace OxideGrowthOnSiliconBeneathA

/-- The derivative of the oxide thickness with respect to s = Bt is 1/(2·Xs + La). -/
theorem deriv_thickness_wrt_rate_constant_mul_time (s La Xs : ℝ) (hs : 0 < s) (hLa : 0 < La) (hne : 2 * Xs + La ≠ 0)
    (eXs : Xs = (√(La ^ 2 + 4 * s) - La) / 2) :
    deriv (fun s ↦ (√(La ^ 2 + 4 * s) - La) / 2) s = 1 / (2 * Xs + La) := by
  subst eXs
  have hder : HasDerivAt (fun s ↦ (√(La ^ 2 + 4 * s) - La) / 2) _ s :=
    (((((hasDerivAt_id' _).const_mul 4).const_add (La ^ 2)).sqrt (by positivity)).sub_const La).div_const 2
  rw [hder.deriv]
  ring

/-- The formula for the ratio x/√s as a function of g = 1/√s has the value 1 at g = 0. -/
theorem thickness_div_sqrt_s_at_g_zero (La : ℝ) (hLa : 0 < La) :
    (√(La ^ 2 * 0 ^ 2 + 4) - La * 0) / 2 = 1 := by
  norm_num

/-- The formula for the ratio x/√s as a function of g = 1/√s has the slope −La/2 at g = 0. -/
theorem deriv_thickness_div_sqrt_s_at_g_zero (La : ℝ) (hLa : 0 < La) :
    deriv (fun g ↦ (√(La ^ 2 * g ^ 2 + 4) - La * g) / 2) 0 = (-La) / 2 := by
  have hder : HasDerivAt (fun g ↦ (√(La ^ 2 * g ^ 2 + 4) - La * g) / 2) _ 0 :=
    ((((((hasDerivAt_id' _).fun_pow 2).const_mul (La ^ 2)).add_const 4).sqrt (by positivity)).fun_sub ((hasDerivAt_id' _).const_mul La)).div_const 2
  rw [hder.deriv]
  ring

/-- At fixed s, the derivative of the oxide thickness with respect to de, taken at de = 0, is −xb/(2·xb + l0). -/
theorem deriv_thickness_wrt_de_at_zero (s l0 xb : ℝ) (hs : 0 < s) (hl0 : 0 < l0) (hne : 2 * xb + l0 ≠ 0)
    (exb : xb = (√(l0 ^ 2 + 4 * s) - l0) / 2) :
    deriv (fun de ↦ (√((l0 + de) ^ 2 + 4 * s) - l0 - de) / 2) 0 = (-xb) / (2 * xb + l0) := by
  subst exb
  have hder : HasDerivAt (fun de ↦ (√((l0 + de) ^ 2 + 4 * s) - l0 - de) / 2) _ 0 :=
    (((((((hasDerivAt_id' _).const_add l0).fun_pow 2).add_const (4 * s)).sqrt (by positivity)).sub_const l0).fun_sub (hasDerivAt_id' _)).div_const 2
  rw [hder.deriv]
  grind

end OxideGrowthOnSiliconBeneathA
